import Mathlib

/-!
# Hanle signals: doubling the field and admitting a quenching gas

Atoms with a ¹S₀ ground level, a ¹P₁ excited level and no nuclear spin form an optically thin vapour in a uniform field B along Z. Weak broadband light polarised along X excites them. All excited sublevels decay at one rate Γ. Fluorescence along Z passes a linear analyser at angle φ from X toward Y, giving the signal S(φ).

With S₀ = S(0)+S(π/2), S₁ = S(0)−S(π/2) and S₂ = S(π/4)−S(−π/4), the Breit formula gives S₂/S₀ = y/(1+y²) and S₁ = CΓ/(Γ²+4ω²), taken here as premises. The Larmor angular frequency is ω = g_J·μ_B·B/ħ, and y = 2ω/Γ. A quenching gas raises Γ and leaves the constant C unchanged.

In the theorems, yy is y before the field is doubled, w is ω, and G and Gp are the decay rates Γ and Γ′ before and after the gas is admitted.
-/

open Real

namespace HanleSignalsDoublingTheFieldAnd

/-- For y > 0, doubling the field, which takes y to 2y, changes the ratio S₂/S₀ = y/(1+y²) by y(1−2y²)/((1+4y²)(1+y²)). -/
theorem normalised_s2_change_on_doubling_field (yy : ℝ) (hyy : 0 < yy) :
    2 * yy / (1 + 4 * yy ^ 2) - yy / (1 + yy ^ 2) = yy * (1 - 2 * yy ^ 2) / ((1 + 4 * yy ^ 2) * (1 + yy ^ 2)) := by
  field_simp
  ring

/-- For a positive Larmor frequency ω and positive decay rates, changing the rate from Γ to Γ′ changes S₁/C = Γ/(Γ²+4ω²) by (Γ′−Γ)(4ω²−ΓΓ′)/((Γ²+4ω²)(Γ′²+4ω²)). -/
theorem s1_change_with_decay_rate (w G Gp : ℝ) (hw : 0 < w) (hG : 0 < G) (hGp : 0 < Gp) :
    Gp / (Gp ^ 2 + 4 * w ^ 2) - G / (G ^ 2 + 4 * w ^ 2) = (Gp - G) * (4 * w ^ 2 - G * Gp) / ((G ^ 2 + 4 * w ^ 2) * (Gp ^ 2 + 4 * w ^ 2)) := by
  field_simp
  ring

end HanleSignalsDoublingTheFieldAnd
